import Mathlib

/-!
# Level splitting of the three-spin exchange-only qubit

Three electron spins in a row are coupled by nearest-neighbour Heisenberg exchange, H = J12 (S₁·S₂ − 1/4) + J23 (S₂·S₃ − 1/4), with dimensionless spin operators. The exchange energies J12 and J23 are positive. At a fixed spin projection M = ±1/2 there are two levels with total spin 1/2, and they form the encoded qubit. The premise is that the square of their energy splitting is J12² + J23² − J12·J23. For unequal exchanges written as a common value and an opposite shift, g is the common exchange energy and d is the shift, so that the exchange between spins 1 and 2 is g + d and the one between spins 2 and 3 is g − d.
-/

open Real

namespace LevelSplittingOfTheThreeSpin

/-- The squared splitting of the qubit levels equals the square of J23 − J12/2 plus three quarters of the square of J12. -/
theorem splitting_sq_eq_completed_square (J12 J23 : ℝ) (hJ12 : 0 < J12) (hJ23 : 0 < J23) :
    J12 ^ 2 + J23 ^ 2 - J12 * J23 = (J23 - J12 / 2) ^ 2 + 3 / 4 * J12 ^ 2 := by
  ring

/-- When one exchange is raised from g by d and the other is lowered from g by d, the squared splitting is g² + 3d². -/
theorem splitting_sq_of_opposite_exchange_shifts (g d : ℝ) (hg : 0 < g) (hd : 0 < d) :
    (g + d) ^ 2 + (g - d) ^ 2 - (g + d) * (g - d) = g ^ 2 + 3 * d ^ 2 := by
  ring

end LevelSplittingOfTheThreeSpin
